import Mathlib

/-!
# Single-electron box: equilibrium occupation and fast-ramp half-gap

A metal island with zero or one extra electron couples to a lead at temperature T through tunnel resistance R. The scaled gate voltage is x = (V − V₀)/b, with degeneracy voltage V₀, thermal width b = k_BT/(eα) and lever arm α. In units of k_BT/(e²R), electrons enter at rate x/(1 − exp(−x)) and leave at rate x/(exp x − 1). The relaxation time at degeneracy is tt = e²R/(2k_BT).

The half-gap is half the difference between the voltages at which occupation 1/2 is recorded on rising and falling ramps. In the fast-ramp limit, at speed a, it is K + a·τ_d, where K = 2√(a·b·tt·ln 2) and τ_d is the readout delay. A slow ramp fixes tt + τ_d; with this sum held constant, the fast half-gap is K − a·tt plus a constant. These rates and half-gap formulas are taken as premises.
-/

open Real

namespace SingleElectronBoxEquilibriumOccupationAnd

/-- For x > 0, with the denominators assumed nonzero, the entering rate divided by the sum of the entering and leaving rates, which is the equilibrium occupation of the island, equals 1/(1 + exp(−x)). -/
theorem entering_rate_over_total_rate_eq_fermi_function (x : ℝ) (hx : 0 < x) (hne : x / (1 - exp (-x)) + x / (exp x - 1) ≠ 0)
    (hne1 : 1 - exp (-x) ≠ 0) (hne2 : exp x - 1 ≠ 0) :
    x / (1 - exp (-x)) / (x / (1 - exp (-x)) + x / (exp x - 1)) = 1 / (1 + exp (-x)) := by
  simp only [Real.exp_add, Real.exp_sub, Real.exp_neg]
  field_simp

/-- For positive ramp speed a, thermal width b and relaxation time tt, the derivative of K − a·tt with respect to tt, at fixed a and b, is −(a − K/(2·tt)), where K = 2√(a·b·tt·ln 2). -/
theorem deriv_fast_half_gap_wrt_relaxation_time (a b tt : ℝ) (ha : 0 < a) (hb : 0 < b) (htt : 0 < tt) :
    deriv (fun tt ↦ 2 * √(a * b * tt * log 2) - a * tt) tt = -(a - 2 * √(a * b * tt * log 2) / (2 * tt)) := by
  have hder : HasDerivAt (fun tt ↦ 2 * √(a * b * tt * log 2) - a * tt) _ tt :=
    (((((hasDerivAt_id' _).const_mul (a * b)).mul_const (log 2)).sqrt (by positivity)).const_mul 2).fun_sub ((hasDerivAt_id' _).const_mul a)
  rw [hder.deriv]
  grind

end SingleElectronBoxEquilibriumOccupationAnd
